import Mathlib

/-!
# Interface stress in a multilayer: the Shuttleworth relation and the choice of dividing plane

Flat layers A and B alternate in a film, with thicknesses ta and tb and uniform interior in-plane stresses sa and sb (tension positive). Each period has two interfaces, each carrying the interface stress ff, the excess force per unit length relative to two uniform layers meeting at a dividing plane.

Under an equibiaxial in-plane strain ee, an interface's area grows by the factor (1 + ee)². Its excess free energy per current area is taken as linear, γ = g0 + g1·ee, so g0 is γ at ee = 0 and g1 is dγ/d(ee). The interface stress is half the ee-derivative, at ee = 0, of the excess free energy per initial area.

Moving both dividing planes of a period a distance bb into B thickens A by 2·bb, thins B by 2·bb and changes each interface stress to ff − (sa − sb)·bb.
-/

open Real

namespace InterfaceStressInAMultilayerThe

/-- For an interface energy g0 + g1·ee linear in the equibiaxial strain, half the strain derivative of the energy per initial area, (1 + ee)²·(g0 + g1·ee), equals g0 + g1/2 at zero strain. -/
theorem shuttleworth_relation_for_linear_interface_energy (g0 g1 : ℝ) :
    deriv (fun ee ↦ (1 + ee) ^ 2 * (g0 + g1 * ee)) 0 / 2 = g0 + g1 / 2 := by
  have hder : HasDerivAt (fun ee ↦ (1 + ee) ^ 2 * (g0 + g1 * ee)) _ 0 :=
    (((hasDerivAt_id' _).const_add 1).fun_pow 2).fun_mul (((hasDerivAt_id' _).const_mul g1).const_add g0)
  rw [hder.deriv]
  ring

/-- The force per unit width carried by the two layers and two interfaces of one period, sa·ta + sb·tb + 2·ff, is unchanged when the thicknesses become ta + 2·bb and tb − 2·bb and each interface stress becomes ff − (sa − sb)·bb. -/
theorem force_per_period_invariant_under_dividing_plane_shift (ta tb sa sb ff bb : ℝ) (hta : 0 < ta) (htb : 0 < tb) :
    sa * (ta + 2 * bb) + sb * (tb - 2 * bb) + 2 * (ff - (sa - sb) * bb) = sa * ta + sb * tb + 2 * ff := by
  ring

end InterfaceStressInAMultilayerThe
